import Mathlib

/-!
# Source–drain partition of the gate-to-channel current in a FinFET

In an n-channel FinFET, a small steady gate current enters the channel with density Jz·exp(−a·y/Lg). Here y is the distance from the source, Lg the channel length, Jz the density at the source end, and a > 0 the logarithm of the source-end to drain-end density ratio. Terminal voltages are fixed, series resistance is absent, and the sheet conductance depends only on the local electron quasi-Fermi potential.

Leakage raises the current out of the source and lowers the current into the drain. gs and gd are the magnitudes of these two changes, each divided by channel width · Lg · Jz.

The function u(y) = Jz·Lg²/a²·(1 − exp(−a·y/Lg) − (1 − exp(−a))·y/Lg) is the leakage-induced change in the integral of sheet conductance over quasi-Fermi potential, from 0 to the local value.
-/

open Real

namespace SourceDrainPartitionOfTheGate

/-- The leakage-induced change u of the conductance integral vanishes at the source, y = 0. This is written as u(0) + 1 = 1. -/
theorem conductance_integral_change_zero_at_source (a Lg Jz : ℝ) (ha : 0 < a) (hLg : 0 < Lg) (hJz : 0 < Jz) :
    Jz * Lg ^ 2 / a ^ 2 * (1 - exp ((-a) * 0 / Lg) - (1 - exp (-a)) * 0 / Lg) + 1 = 1 := by
  norm_num

/-- The leakage-induced change u of the conductance integral vanishes at the drain, y = Lg. This is written as u(Lg) + 1 = 1. -/
theorem conductance_integral_change_zero_at_drain (a Lg Jz : ℝ) (ha : 0 < a) (hLg : 0 < Lg) (hJz : 0 < Jz) :
    Jz * Lg ^ 2 / a ^ 2 * (1 - exp ((-a) * Lg / Lg) - (1 - exp (-a)) * Lg / Lg) + 1 = 1 := by
  field_simp
  ring

/-- The negative derivative of u with respect to y at the drain equals Jz·Lg·gd, the drain component of the gate current per channel width. -/
theorem neg_deriv_at_drain_eq_drain_component (a Lg Jz gd : ℝ) (ha : 0 < a) (hLg : 0 < Lg) (hJz : 0 < Jz)
    (egd : gd = (1 - (1 + a) * exp (-a)) / a ^ 2) :
    -deriv (fun y ↦ Jz * Lg ^ 2 / a ^ 2 * (1 - exp ((-a) * y / Lg) - (1 - exp (-a)) * y / Lg)) Lg = Jz * Lg * gd := by
  subst egd
  have hder : HasDerivAt (fun y ↦ Jz * Lg ^ 2 / a ^ 2 * (1 - exp ((-a) * y / Lg) - (1 - exp (-a)) * y / Lg)) _ Lg :=
    (((((hasDerivAt_id' _).const_mul (-a)).div_const Lg).exp.const_sub 1).fun_sub (((hasDerivAt_id' _).const_mul (1 - exp (-a))).div_const Lg)).const_mul (Jz * Lg ^ 2 / a ^ 2)
  rw [hder.deriv]
  field_simp
  ring

/-- The scaled source and drain components of the gate-to-channel current add up to (1 − exp(−a))/a. -/
theorem source_add_drain_component (a gd gs : ℝ) (ha : 0 < a) (egd : gd = (1 - (1 + a) * exp (-a)) / a ^ 2)
    (egs : gs = (a - 1 + exp (-a)) / a ^ 2) :
    gs + gd = (1 - exp (-a)) / a := by
  subst egs egd
  field_simp
  ring

/-- The source component's share of the sum of both components is 1/(1 − exp(−a)) − 1/a. -/
theorem source_fraction_of_gate_current (a gd gs : ℝ) (ha : 0 < a) (hne : gs + gd ≠ 0) (hne1 : 1 - exp (-a) ≠ 0)
    (egd : gd = (1 - (1 + a) * exp (-a)) / a ^ 2) (egs : gs = (a - 1 + exp (-a)) / a ^ 2) :
    gs / (gs + gd) = 1 / (1 - exp (-a)) - 1 / a := by
  subst egs egd
  grind

end SourceDrainPartitionOfTheGate
